import Mathlib

/-!
# Electron-enhanced growth on pairs of open surface sites

Poisson-distributed electrons remove hydrogen caps from an initially fully capped surface; a precursor molecule binds only to two adjacent open sites. The reduced dose x = σD is the removal cross section times the mean number of electrons per area. One exposure removes a cap with probability p = 1 − exp(−x). If no electron strikes two sites, the fraction of open pairs is p².

In one variant, an electron striking one site of a pair also strikes the other with probability cc; the open-pair fraction is then 1 − 2exp(−x) + exp(−(2 − cc)x).

In another, strikes are independent, pairs share no sites, and every open pair reacts and is recapped, but unreacted open sites stay open into the next cycle. There u is the steady-state fraction of pairs half open at a cycle's start, and rr the steady-state fraction reacting per cycle.
-/

open Real

namespace ElectronEnhancedGrowthOnPairsOf

/-- At positive reduced dose x, the derivative of the open-pair fraction (1 − exp(−x))² with respect to x is 2exp(−x)(1 − exp(−x)), the fraction of half-open pairs. -/
theorem open_pair_fraction_slope (x : ℝ) (hx : 0 < x) :
    deriv (fun x ↦ (1 - exp (-x)) ^ 2) x = 2 * exp (-x) * (1 - exp (-x)) := by
  have hder : HasDerivAt (fun x ↦ (1 - exp (-x)) ^ 2) _ x :=
    ((hasDerivAt_id' _).fun_neg.exp.const_sub 1).fun_pow 2
  rw [hder.deriv]
  ring

/-- When one electron can strike both sites of a pair (cc > 0), the derivative of the open-pair fraction with respect to x at zero dose equals cc. -/
theorem initial_slope_with_joint_strikes (cc : ℝ) (hcc : 0 < cc) :
    deriv (fun x ↦ 1 - 2 * exp (-x) + exp ((-(2 - cc)) * x)) 0 = cc := by
  have hder : HasDerivAt (fun x ↦ 1 - 2 * exp (-x) + exp ((-(2 - cc)) * x)) _ 0 :=
    (((hasDerivAt_id' _).fun_neg.exp.const_mul 2).const_sub 1).fun_add ((hasDerivAt_id' _).const_mul (-(2 - cc))).exp
  rw [hder.deriv]
  norm_num

/-- With open sites carried over between cycles, the half-open fraction u = 2(1 − p)/(1 + 2(1 − p)) is unchanged by a cycle in which a capped pair becomes half open with probability 2p(1 − p) and a half-open pair stays so with probability 1 − p. -/
theorem half_open_fraction_is_fixed_point (p u : ℝ) (hp : 0 < p) (hne : 1 + 2 * (1 - p) ≠ 0)
    (eu : u = 2 * (1 - p) / (1 + 2 * (1 - p))) :
    2 * p * (1 - p) * (1 - u) + (1 - p) * u = u := by
  subst eu
  field_simp
  ring

/-- If capped pairs react with probability p² and half-open pairs with probability p, then at the steady half-open fraction u = 2(1 − p)/(1 + 2(1 − p)) the fraction of pairs reacting per cycle is rr = p(2 − p)/(3 − 2p). -/
theorem steady_state_reacting_fraction (p rr u : ℝ) (hp : 0 < p) (hne : 3 - 2 * p ≠ 0) (hne1 : 1 + 2 * (1 - p) ≠ 0)
    (err : rr = p * (2 - p) / (3 - 2 * p)) (eu : u = 2 * (1 - p) / (1 + 2 * (1 - p))) :
    p ^ 2 * (1 - u) + p * u = rr := by
  subst eu err
  grind

end ElectronEnhancedGrowthOnPairsOf
